import Mathlib

/-!
# Line shape and coalescence in symmetric two-site exchange

A spin jumps randomly and instantaneously, keeping its state, between two equally populated sites at rate k in each direction. Angular frequency w is measured from the mean resonance; the sites resonate at w = ±d. For k < d, the transverse signal at time t is exp(−kt)·(cos(Om·t)+(k/Om)·sin(Om·t)), with Om = √(d²−k²). Without other broadening, the spectrum is 2kd²/(π·Den), where Den = (w²−d²)²+4k²w², and bb abbreviates 2k²−d². The variable x is an angular frequency or a scaled offset, as stated below.

With an additional transverse relaxation rate r in both sites, the spectrum is (aa+r·u)/(π(u²+bet·u+Qq²)), where u = w², Qq = r²+2kr+d², aa = (r+2k)·Qq and bet = 4(r+k)²−2Qq. Its derivative with respect to u at u = 0 is (r·Qq²−aa·bet)/(π·Qq⁴), and the two maxima merge when this vanishes. Cc denotes Qq·((3r+4k)d²−(r+2k)³).
-/

open Real

namespace LineShapeAndCoalescenceInSymmetric

/-- The time derivative of the damped oscillating signal is −((Om²+k²)/Om)·exp(−kt)·sin(Om·t). -/
theorem oscillating_signal_time_derivative (k t Om : ℝ) (hk : 0 < k) (ht : 0 < t) (hOm : 0 < Om) :
    deriv (fun t ↦ exp ((-k) * t) * (cos (Om * t) + k / Om * sin (Om * t))) t = (-(Om ^ 2 + k ^ 2)) / Om * exp ((-k) * t) * sin (Om * t) := by
  have hder : HasDerivAt (fun t ↦ exp ((-k) * t) * (cos (Om * t) + k / Om * sin (Om * t))) _ t :=
    ((hasDerivAt_id' _).const_mul (-k)).exp.fun_mul (((hasDerivAt_id' _).const_mul Om).cos.fun_add (((hasDerivAt_id' _).const_mul Om).sin.const_mul (k / Om)))
  rw [hder.deriv]
  field_simp
  ring

/-- For a positive angular frequency x, the line-shape denominator at d²/x equals d⁴/x⁴ times its value at x. -/
theorem denominator_under_frequency_inversion (d k x : ℝ) (hd : 0 < d) (hk : 0 < k) (hx : 0 < x) :
    ((d ^ 2 / x) ^ 2 - d ^ 2) ^ 2 + 4 * k ^ 2 * (d ^ 2 / x) ^ 2 = d ^ 4 * ((x ^ 2 - d ^ 2) ^ 2 + 4 * k ^ 2 * x ^ 2) / x ^ 4 := by
  field_simp
  ring

/-- The line-shape denominator equals w⁴ + 2·bb·w² + d⁴. -/
theorem denominator_as_quadratic_in_squared_frequency (d k w Den bb : ℝ) (hd : 0 < d) (hk : 0 < k)
    (eDen : Den = (w ^ 2 - d ^ 2) ^ 2 + 4 * k ^ 2 * w ^ 2) (ebb : bb = 2 * k ^ 2 - d ^ 2) :
    Den = w ^ 4 + 2 * bb * w ^ 2 + d ^ 4 := by
  subst ebb eDen
  ring

/-- At w = d + kx, where x is a positive offset from the site resonance in units of k, the line-shape denominator equals k²·(x²(2d+kx)² + 4(d+kx)²). -/
theorem denominator_at_offset_from_site_resonance (d k x : ℝ) (hd : 0 < d) (hk : 0 < k) (hx : 0 < x) :
    ((d + k * x) ^ 2 - d ^ 2) ^ 2 + 4 * k ^ 2 * (d + k * x) ^ 2 = k ^ 2 * (x ^ 2 * (2 * d + k * x) ^ 2 + 4 * (d + k * x) ^ 2) := by
  ring

/-- With relaxation, the intermediate expression Qq·((3r+4k)·Qq − 4(r+2k)(r+k)²) for the coalescence condition simplifies to Cc = Qq·((3r+4k)d² − (r+2k)³). -/
theorem coalescence_expression_with_relaxation_simplifies (d k r Qq Cc : ℝ) (hd : 0 < d) (hk : 0 < k) (hr : 0 < r)
    (eQq : Qq = r ^ 2 + 2 * k * r + d ^ 2)
    (eCc : Cc = Qq * ((3 * r + 4 * k) * d ^ 2 - (r + 2 * k) ^ 3)) :
    Qq * ((3 * r + 4 * k) * Qq - 4 * (r + 2 * k) * (r + k) ^ 2) = Cc := by
  subst eCc eQq
  ring

/-- With relaxation, the numerator r·Qq² − aa·bet of the spectrum's slope in w² at the centre factorises as Cc = Qq·((3r+4k)d² − (r+2k)³). -/
theorem central_slope_numerator_factorises (d k r Qq Cc aa bet : ℝ) (hd : 0 < d) (hk : 0 < k) (hr : 0 < r)
    (eQq : Qq = r ^ 2 + 2 * k * r + d ^ 2)
    (eCc : Cc = Qq * ((3 * r + 4 * k) * d ^ 2 - (r + 2 * k) ^ 3))
    (eaa : aa = (r + 2 * k) * Qq) (ebet : bet = 4 * (r + k) ^ 2 - 2 * Qq) :
    r * Qq ^ 2 - aa * bet = Cc := by
  subst ebet eaa eCc eQq
  ring

/-- With k fixed at d/√2, the coalescence rate without relaxation, the derivative of (r+2k)³ − (3r+4k)d² with respect to r at r = 0 is 3d². -/
theorem coalescence_condition_derivative_in_relaxation_rate (d : ℝ) (hd : 0 < d) :
    deriv (fun r ↦ (r + 2 * (d / √2)) ^ 3 - (3 * r + 4 * (d / √2)) * d ^ 2) 0 = 3 * d ^ 2 := by
  have hder : HasDerivAt (fun r ↦ (r + 2 * (d / √2)) ^ 3 - (3 * r + 4 * (d / √2)) * d ^ 2) _ 0 :=
    (((hasDerivAt_id' _).add_const (2 * (d / √2))).fun_pow 3).fun_sub ((((hasDerivAt_id' _).const_mul 3).add_const (4 * (d / √2))).mul_const (d ^ 2))
  rw [hder.deriv]
  grind

end LineShapeAndCoalescenceInSymmetric
